import Mathlib

/-!
# Plane-strain modulus of a cubic die and the neutral plane of an encapsulated stack

A die is bonded between a substrate below and an encapsulant above. The layers are homogeneous and linearly elastic, and bend along x in plane strain, with zero stress normal to the sheet.

The die is a cubic crystal with elastic constants c11, c12, c44, normal [001] and x along [110]. For general in-plane normal strains ex, ey along x and y, the cube-axis strains are ε₁₁ = ε₂₂ = (ex + ey)/2, ε₁₂ = (ex − ey)/2 and ε₃₃ = −c12·(ex + ey)/c11. Its plane-strain modulus is ycub.

Substrate, die and encapsulant have plane-strain moduli ys, yd, ye and thicknesses a, w, b, respectively. The axial stiffness per unit width is asy = ys·a + yd·w + ye·b. The height of the neutral plane above the die's midplane is zsy = (ye·b·(b + w) − ys·a·(a + w))/(2·asy).
-/

open Real

namespace PlaneStrainModulusOfACubic

/-- The derivative of the crystal's elastic energy density with respect to ex at fixed ey, which is the stress along x, equals ycub·ex + (ycub − 2·c44)·ey, where ycub = (c11 + c12)/2 − c12²/c11 + c44. -/
theorem cubic_energy_deriv_strain_eq_plane_stress_law (c11 c12 c44 ex ey ycub : ℝ) (hc11 : 0 < c11) (hc12 : 0 < c12) (hc44 : 0 < c44)
    (eycub : ycub = (c11 + c12) / 2 - c12 ^ 2 / c11 + c44) :
    deriv (fun ex ↦ c11 * ((ex + ey) ^ 2 / 2 + ((-c12) * (ex + ey) / c11) ^ 2) / 2 + c12 * ((ex + ey) ^ 2 / 4 + (ex + ey) * ((-c12) * (ex + ey) / c11)) + c44 * (ex - ey) ^ 2 / 2) ex = ycub * ex + (ycub - 2 * c44) * ey := by
  subst eycub
  have hder : HasDerivAt (fun ex ↦ c11 * ((ex + ey) ^ 2 / 2 + ((-c12) * (ex + ey) / c11) ^ 2) / 2 + c12 * ((ex + ey) ^ 2 / 4 + (ex + ey) * ((-c12) * (ex + ey) / c11)) + c44 * (ex - ey) ^ 2 / 2) _ ex :=
    ((((((((hasDerivAt_id' _).add_const ey).fun_pow 2).div_const 2).fun_add (((((hasDerivAt_id' _).add_const ey).const_mul (-c12)).div_const c11).fun_pow 2)).const_mul c11).div_const 2).fun_add ((((((hasDerivAt_id' _).add_const ey).fun_pow 2).div_const 4).fun_add (((hasDerivAt_id' _).add_const ey).fun_mul ((((hasDerivAt_id' _).add_const ey).const_mul (-c12)).div_const c11))).const_mul c12)).fun_add (((((hasDerivAt_id' _).sub_const ey).fun_pow 2).const_mul c44).div_const 2)
  rw [hder.deriv]
  grind

/-- The derivative of the neutral-plane height with respect to the encapsulant thickness b equals ye/asy times b + w/2 − zsy, the height of the encapsulant's top surface above the neutral plane. -/
theorem neutral_plane_deriv_encapsulant_thickness (ys ye yd a b w asy zsy : ℝ) (hys : 0 < ys) (hye : 0 < ye) (hyd : 0 < yd) (ha : 0 < a)
    (hb : 0 < b) (hw : 0 < w) (easy : asy = ys * a + yd * w + ye * b)
    (ezsy : zsy = (ye * b * (b + w) - ys * a * (a + w)) / (2 * asy)) :
    deriv (fun b ↦ (ye * b * (b + w) - ys * a * (a + w)) / (2 * (ys * a + yd * w + ye * b))) b = ye * (b + w / 2 - zsy) / asy := by
  subst ezsy easy
  have hder : HasDerivAt (fun b ↦ (ye * b * (b + w) - ys * a * (a + w)) / (2 * (ys * a + yd * w + ye * b))) _ b :=
    ((((hasDerivAt_id' _).const_mul ye).fun_mul ((hasDerivAt_id' _).add_const w)).sub_const (ys * a * (a + w))).fun_div ((((hasDerivAt_id' _).const_mul ye).const_add (ys * a + yd * w)).const_mul 2) (by positivity)
  rw [hder.deriv]
  field_simp
  ring

/-- The derivative of the neutral-plane height with respect to the encapsulant's plane-strain modulus ye equals b/asy times (b + w)/2 − zsy, the height of the encapsulant's midplane above the neutral plane. -/
theorem neutral_plane_deriv_encapsulant_modulus (ys ye yd a b w asy zsy : ℝ) (hys : 0 < ys) (hye : 0 < ye) (hyd : 0 < yd) (ha : 0 < a)
    (hb : 0 < b) (hw : 0 < w) (easy : asy = ys * a + yd * w + ye * b)
    (ezsy : zsy = (ye * b * (b + w) - ys * a * (a + w)) / (2 * asy)) :
    deriv (fun ye ↦ (ye * b * (b + w) - ys * a * (a + w)) / (2 * (ys * a + yd * w + ye * b))) ye = b * ((b + w) / 2 - zsy) / asy := by
  subst ezsy easy
  have hder : HasDerivAt (fun ye ↦ (ye * b * (b + w) - ys * a * (a + w)) / (2 * (ys * a + yd * w + ye * b))) _ ye :=
    ((((hasDerivAt_id' _).mul_const b).mul_const (b + w)).sub_const (ys * a * (a + w))).fun_div ((((hasDerivAt_id' _).mul_const b).const_add (ys * a + yd * w)).const_mul 2) (by positivity)
  rw [hder.deriv]
  field_simp

end PlaneStrainModulusOfACubic
